import Mathlib

/-!
# Virial relations, charge derivatives and pair-distribution identities for the Coulomb hole

In atomic units, a normalised state of an atom with nuclear charge z has kinetic energy Ksym, Asym = ⟨Σ1/rᵢ⟩ and electron repulsion Wsym. Scaling coordinates by η gives the energy η²·Ksym−η(z·Asym−Wsym); for z·Asym>Wsym its minimum Ebest lies at etabest.

The Coulomb hole (exact minus Hartree–Fock distribution of electron separations u) has the 1/u moment 2Ec−z·dEc/dz, where Ec is the correlation energy. The sum ser = e2+e3/z+e4/z² has the form of the truncated large-z expansion of Ec for two electrons.

For independent electrons with normalised densities proportional to exp(−p·r₁) and exp(−q·r₂), R1 is ⟨u/r₁⟩, and ws is the distribution of u when q=p. With G(u) = ∬exp(−p·r₁−q·r₂)dr₁dr₂ over |r₁−r₂|≤u≤r₁+r₂, the moments ∫uⁿG du over u>0 are g0, g1, g2 for n=0,1,2.

The closed forms of these quantities are taken as given.
-/

open Real

namespace VirialRelationsChargeDerivativesAndPair

/-- At the scale etabest = (z·Asym − Wsym)/(2·Ksym), the energy of the scaled state equals Ebest = −(z·Asym − Wsym)²/(4·Ksym). -/
theorem energy_at_optimal_scale (z Ksym Asym Wsym Ebest etabest : ℝ) (hz : 0 < z) (hKsym : 0 < Ksym) (hAsym : 0 < Asym)
    (hWsym : 0 < Wsym) (eEbest : Ebest = (-(z * Asym - Wsym) ^ 2) / (4 * Ksym))
    (eetabest : etabest = (z * Asym - Wsym) / (2 * Ksym)) :
    etabest ^ 2 * Ksym - etabest * (z * Asym - Wsym) = Ebest := by
  subst eetabest eEbest
  field_simp
  ring

/-- At the scale etabest, the kinetic energy etabest²·Ksym equals minus the total energy Ebest. -/
theorem virial_kinetic_energy_eq_neg_energy (z Ksym Asym Wsym Ebest etabest : ℝ) (hz : 0 < z) (hKsym : 0 < Ksym) (hAsym : 0 < Asym)
    (hWsym : 0 < Wsym) (eEbest : Ebest = (-(z * Asym - Wsym) ^ 2) / (4 * Ksym))
    (eetabest : etabest = (z * Asym - Wsym) / (2 * Ksym)) :
    etabest ^ 2 * Ksym = -Ebest := by
  subst eetabest eEbest
  field_simp
  ring

/-- At the scale etabest, the nuclear attraction −etabest·z·Asym and the electron repulsion etabest·Wsym add up to twice the total energy Ebest. -/
theorem virial_potential_energy_eq_twice_energy (z Ksym Asym Wsym Ebest etabest : ℝ) (hz : 0 < z) (hKsym : 0 < Ksym) (hAsym : 0 < Asym)
    (hWsym : 0 < Wsym) (eEbest : Ebest = (-(z * Asym - Wsym) ^ 2) / (4 * Ksym))
    (eetabest : etabest = (z * Asym - Wsym) / (2 * Ksym)) :
    (-etabest) * z * Asym + etabest * Wsym = 2 * Ebest := by
  subst eetabest eEbest
  ring

/-- With Ksym, Asym and Wsym held fixed, z times the z-derivative of the scale-optimised energy equals the nuclear attraction −etabest·z·Asym. This is the Hellmann–Feynman relation for the scaled copies of one state. -/
theorem nuclear_attraction_from_charge_derivative (z Ksym Asym Wsym etabest : ℝ) (hz : 0 < z) (hKsym : 0 < Ksym) (hAsym : 0 < Asym)
    (hWsym : 0 < Wsym) (eetabest : etabest = (z * Asym - Wsym) / (2 * Ksym)) :
    z * deriv (fun z ↦ (-(z * Asym - Wsym) ^ 2) / (4 * Ksym)) z = (-etabest) * z * Asym := by
  subst eetabest
  have hder : HasDerivAt (fun z ↦ (-(z * Asym - Wsym) ^ 2) / (4 * Ksym)) _ z :=
    ((((hasDerivAt_id' _).mul_const Asym).sub_const Wsym).fun_pow 2).fun_neg.div_const (4 * Ksym)
  rw [hder.deriv]
  ring

/-- With Ksym, Asym and Wsym held fixed, twice the scale-optimised energy minus z times its z-derivative equals the electron repulsion etabest·Wsym. -/
theorem electron_repulsion_from_charge_derivative (z Ksym Asym Wsym Ebest etabest : ℝ) (hz : 0 < z) (hKsym : 0 < Ksym) (hAsym : 0 < Asym)
    (hWsym : 0 < Wsym) (eEbest : Ebest = (-(z * Asym - Wsym) ^ 2) / (4 * Ksym))
    (eetabest : etabest = (z * Asym - Wsym) / (2 * Ksym)) :
    2 * Ebest - z * deriv (fun z ↦ (-(z * Asym - Wsym) ^ 2) / (4 * Ksym)) z = etabest * Wsym := by
  subst eetabest eEbest
  have hder : HasDerivAt (fun z ↦ (-(z * Asym - Wsym) ^ 2) / (4 * Ksym)) _ z :=
    ((((hasDerivAt_id' _).mul_const Asym).sub_const Wsym).fun_pow 2).fun_neg.div_const (4 * Ksym)
  rw [hder.deriv]
  ring

/-- For positive z and positive coefficients e2, e3, e4, z times the z-derivative of e2 + e3/z + e4/z² equals −e3/z − 2·e4/z². -/
theorem charge_derivative_of_inverse_charge_series (z e2 e3 e4 : ℝ) (hz : 0 < z) (he2 : 0 < e2) (he3 : 0 < e3) (he4 : 0 < e4) :
    z * deriv (fun z ↦ e2 + e3 / z + e4 / z ^ 2) z = (-e3) / z - 2 * e4 / z ^ 2 := by
  have hder : HasDerivAt (fun z ↦ e2 + e3 / z + e4 / z ^ 2) _ z :=
    (((hasDerivAt_const _ e3).fun_div (hasDerivAt_id' _) (by positivity)).const_add e2).fun_add ((hasDerivAt_const _ e4).fun_div ((hasDerivAt_id' _).fun_pow 2) (by positivity))
  rw [hder.deriv]
  field_simp
  ring

/-- For positive z and positive coefficients e2, e3, e4, the hole-moment expression 2·ser − z·d(ser)/dz equals 2·e2 + 3·e3/z + 4·e4/z². -/
theorem hole_moment_expression_of_inverse_charge_series (z e2 e3 e4 ser : ℝ) (hz : 0 < z) (he2 : 0 < e2) (he3 : 0 < e3) (he4 : 0 < e4)
    (eser : ser = e2 + e3 / z + e4 / z ^ 2) :
    2 * ser - z * deriv (fun z ↦ e2 + e3 / z + e4 / z ^ 2) z = 2 * e2 + 3 * e3 / z + 4 * e4 / z ^ 2 := by
  subst eser
  have hder : HasDerivAt (fun z ↦ e2 + e3 / z + e4 / z ^ 2) _ z :=
    (((hasDerivAt_const _ e3).fun_div (hasDerivAt_id' _) (by positivity)).const_add e2).fun_add ((hasDerivAt_const _ e4).fun_div ((hasDerivAt_id' _).fun_pow 2) (by positivity))
  rw [hder.deriv]
  field_simp
  ring

/-- For distinct positive exponents p and q, the closed form g0 = 2/((p + q)·p·q) equals 2(1/q − 1/p)/(p² − q²). -/
theorem zeroth_moment_closed_forms_agree (p q g0 : ℝ) (hp : 0 < p) (hq : 0 < q) (hne : p ^ 2 - q ^ 2 ≠ 0)
    (eg0 : g0 = 2 / ((p + q) * p * q)) :
    g0 = 2 * (1 / q - 1 / p) / (p ^ 2 - q ^ 2) := by
  subst eg0
  field_simp
  ring

/-- For distinct positive exponents p and q, the closed form g1 = 2/(p²q²) equals 2(1/q² − 1/p²)/(p² − q²). -/
theorem first_moment_closed_forms_agree (p q g1 : ℝ) (hp : 0 < p) (hq : 0 < q) (hne : p ^ 2 - q ^ 2 ≠ 0)
    (eg1 : g1 = 2 / (p ^ 2 * q ^ 2)) :
    g1 = 2 * (1 / q ^ 2 - 1 / p ^ 2) / (p ^ 2 - q ^ 2) := by
  subst eg1
  field_simp

/-- For positive p and q, −p³q³/8 times the q-derivative of 4(p² + pq + q²)/((p + q)p³q³), the closed form of g2, equals 1 + 3p/(2q) − p/(p + q) − pq/(2(p + q)²), the closed form R1 of ⟨u/r₁⟩. -/
theorem mean_separation_over_radius_from_second_moment (p q R1 : ℝ) (hp : 0 < p) (hq : 0 < q)
    (eR1 : R1 = 1 + 3 * p / (2 * q) - p / (p + q) - p * q / (2 * (p + q) ^ 2)) :
    (-p ^ 3) * q ^ 3 * deriv (fun q ↦ 4 * (p ^ 2 + p * q + q ^ 2) / ((p + q) * p ^ 3 * q ^ 3)) q / 8 = R1 := by
  subst eR1
  have hder : HasDerivAt (fun q ↦ 4 * (p ^ 2 + p * q + q ^ 2) / ((p + q) * p ^ 3 * q ^ 3)) _ q :=
    (((((hasDerivAt_id' _).const_mul p).const_add (p ^ 2)).fun_add ((hasDerivAt_id' _).fun_pow 2)).const_mul 4).fun_div ((((hasDerivAt_id' _).const_add p).mul_const (p ^ 3)).fun_mul ((hasDerivAt_id' _).fun_pow 3)) (by positivity)
  rw [hder.deriv]
  field_simp
  ring

/-- For positive p and u, the equal-exponent distribution of separations ws = p³u²(3 + 3pu + p²u²)·exp(−pu)/48 is minus the u-derivative of exp(−pu)·((pu)⁴ + 7(pu)³ + 24(pu)² + 48pu + 48)/48. -/
theorem equal_exponent_pair_distribution_as_derivative (p u ws : ℝ) (hp : 0 < p) (hu : 0 < u)
    (ews : ws = p ^ 3 * u ^ 2 * (3 + 3 * p * u + p ^ 2 * u ^ 2) * exp ((-p) * u) / 48) :
    -deriv (fun u ↦ exp ((-p) * u) * ((p * u) ^ 4 + 7 * (p * u) ^ 3 + 24 * (p * u) ^ 2 + 48 * p * u + 48) / 48) u = ws := by
  subst ews
  have hder : HasDerivAt (fun u ↦ exp ((-p) * u) * ((p * u) ^ 4 + 7 * (p * u) ^ 3 + 24 * (p * u) ^ 2 + 48 * p * u + 48) / 48) _ u :=
    (((hasDerivAt_id' _).const_mul (-p)).exp.fun_mul (((((((hasDerivAt_id' _).const_mul p).fun_pow 4).fun_add ((((hasDerivAt_id' _).const_mul p).fun_pow 3).const_mul 7)).fun_add ((((hasDerivAt_id' _).const_mul p).fun_pow 2).const_mul 24)).fun_add ((hasDerivAt_id' _).const_mul (48 * p))).add_const 48)).div_const 48
  rw [hder.deriv]
  ring

end VirialRelationsChargeDerivativesAndPair
